import Mathlib

/-!
# Nucleation of interstitial clusters during ion implantation

Ion implantation generates mobile interstitials (monomers) uniformly at the rate G per volume, with diffusivity D. Two monomers form an immobile, stable cluster, and clusters capture further monomers. Nucleation events occur at the rate k₁DC² per volume and captures at the rate k_cDCN, where C and N are the monomer and cluster densities and k₁ and k_c are constant lengths.

In scaled form, cc and n are C and N in units of √(G/(k_cD)), τ is time in units of 1/√(k_cDG), and kap = k₁/k_c. The premise for p = dcc/dτ is the monomer rate equation; the cluster equation is dn/dτ = kap·cc².

In physical units, k1s is k₁, Sf is the number of monomers generated per volume up to the end of implantation, and gb is the value of G/D at a crossover. There are no initial clusters in this case.
-/

open Real

namespace NucleationOfInterstitialClustersDuringIon

/-- If the monomer density obeys its scaled rate equation, n² times the nucleation rate kap·cc² equals kap·[1 − 2 d(cc + 2n)/dτ + (1 − cc·n)²]. The derivative of cc + 2n is written as p + 2·kap·cc². -/
theorem sq_cluster_density_mul_nucleation_rate_eq (n cc kap p : ℝ) (hn : 0 < n) (hcc : 0 < cc) (hkap : 0 < kap)
    (ep : p = 1 - cc * n - 2 * kap * cc ^ 2) :
    n ^ 2 * kap * cc ^ 2 = kap * (1 - 2 * (p + 2 * kap * cc ^ 2) + (1 - cc * n) ^ 2) := by
  subst ep
  ring

/-- At G/D = 2k₁Sf²/3, the asymptote k₁Sf³/(3G/D) for the cluster density equals the plateau Sf/2, which is half the number of monomers generated per volume. -/
theorem inverse_asymptote_eq_plateau_at_crossover (k1s Sf gb : ℝ) (hk1s : 0 < k1s) (hSf : 0 < Sf) (egb : gb = 2 * k1s * Sf ^ 2 / 3) :
    k1s * Sf ^ 3 / (3 * gb) = Sf / 2 := by
  subst egb
  field_simp

end NucleationOfInterstitialClustersDuringIon
